import Mathlib

/-!
# Cubic equation for the conversion of HCl over liquid gallium

Liquid gallium reacts with hydrogen chloride by Ga(l) + HCl ⇌ GaCl + ½ H₂ at fixed temperature and gas volume. The gases are ideal, the liquid is pure and never used up, and GaCl is the only chloride formed. The conversion x is the fraction of chlorine present as GaCl.

Pressures are divided by 1 bar: hh is the inlet pressure of H₂ and pp that of HCl. The equilibrium constant of the reaction as written is kk. Mass action with the hydrogen balance reads x·√(hh + x·pp/2) = kk·(1 − x).

The reciprocal conversion 1/x is called u in the first theorem and ug in the second. The second also uses eg = hh/kk², aa = pp/(2·kk²) and s = √(1 + 3·eg). Its cc is the rescaled unknown defined by ug = (2/3)(1 + s·cc).
-/

open Real

namespace CubicEquationForTheConversionOf

/-- With x = 1/u, the difference between the two sides of the squared mass-action condition, kk²(1 − x)² − x²(hh + x·pp/2), is multiplied by u³/kk². The result is the cubic polynomial u(u − 1)² − (hh/kk²)·u − pp/(2·kk²) in the reciprocal conversion. -/
theorem squared_mass_action_as_cubic_in_reciprocal_conversion (hh kk pp u : ℝ) (hhh : 0 < hh) (hkk : 0 < kk) (hpp : 0 < pp) (hu : 0 < u) :
    (kk ^ 2 * (1 - 1 / u) ^ 2 - (hh + pp / (2 * u)) / u ^ 2) * u ^ 3 / kk ^ 2 = u * (u - 1) ^ 2 - hh * u / kk ^ 2 - pp / (2 * kk ^ 2) := by
  field_simp
  ring

/-- Substituting ug = (2/3)(1 + s·cc) turns the cubic polynomial ug(ug − 1)² − eg·ug − aa for the reciprocal conversion into 2s³/27 times (4cc³ − 3cc − C). Here C = (27aa + 18eg − 2)/(2s³) does not depend on cc. -/
theorem conversion_cubic_in_triple_angle_form (s cc aa eg ug : ℝ) (hs : 0 < s) (hcc : 0 < cc) (haa : 0 < aa)
    (eeg : eg = (s ^ 2 - 1) / 3) (eug : ug = 2 / 3 * (1 + s * cc)) :
    ug * (ug - 1) ^ 2 - eg * ug - aa = 2 * s ^ 3 / 27 * (4 * cc ^ 3 - 3 * cc - (27 * aa + 18 * eg - 2) / (2 * s ^ 3)) := by
  subst eug eeg
  field_simp
  ring

end CubicEquationForTheConversionOf
